import Mathlib

/-!
# Interstitial fraction and apparent activation energy of germanium tracer diffusion in silicon

A dilute germanium tracer in silicon moves between two adjacent atomic planes through two independent channels, one assisted by interstitials and one by vacancies. The rates add, and the diffusivity is the total rate times the squared, constant plane spacing.

Here b = 1/(k_B T) is the inverse thermal energy, and all derivatives are taken with respect to b. The interstitial rate is WI = x·exp(−p·b) and the vacancy rate is WV = y·exp(−q·b), where p and q are the activation energies and x and y the prefactors. The quantities p, q, x and y are independent of temperature; they and b are positive. FI = WI/(WI + WV) is the interstitial fraction of the transport. In a variant, the interstitial rate is GI = (x/b)·exp(−p·b), whose prefactor x/b is proportional to temperature.
-/

open Real

namespace InterstitialFractionAndApparentActivationEnergy

/-- The apparent activation energy, −d ln(WI + WV)/db, equals the mean of the interstitial and vacancy activation energies p and q, weighted by the fractions FI and 1 − FI. -/
theorem apparent_activation_energy_eq_weighted_mean (b p q x y WI WV FI : ℝ) (hb : 0 < b) (hp : 0 < p) (hq : 0 < q) (hx : 0 < x) (hy : 0 < y)
    (eWI : WI = x * exp ((-p) * b)) (eWV : WV = y * exp ((-q) * b))
    (eFI : FI = WI / (WI + WV)) :
    -deriv (fun b ↦ log (x * exp ((-p) * b) + y * exp ((-q) * b))) b = FI * p + (1 - FI) * q := by
  subst eFI eWV eWI
  have hder : HasDerivAt (fun b ↦ log (x * exp ((-p) * b) + y * exp ((-q) * b))) _ b :=
    ((((hasDerivAt_id' _).const_mul (-p)).exp.const_mul x).fun_add (((hasDerivAt_id' _).const_mul (-q)).exp.const_mul y)).log (by positivity)
  rw [hder.deriv]
  field_simp
  ring

/-- The derivative of the interstitial fraction FI with respect to b equals FI·(1 − FI) times q − p, the vacancy activation energy minus the interstitial one. -/
theorem interstitial_fraction_slope (b p q x y WI WV FI : ℝ) (hb : 0 < b) (hp : 0 < p) (hq : 0 < q) (hx : 0 < x) (hy : 0 < y)
    (eWI : WI = x * exp ((-p) * b)) (eWV : WV = y * exp ((-q) * b))
    (eFI : FI = WI / (WI + WV)) :
    deriv (fun b ↦ x * exp ((-p) * b) / (x * exp ((-p) * b) + y * exp ((-q) * b))) b = FI * (1 - FI) * (q - p) := by
  subst eFI eWV eWI
  have hder : HasDerivAt (fun b ↦ x * exp ((-p) * b) / (x * exp ((-p) * b) + y * exp ((-q) * b))) _ b :=
    (((hasDerivAt_id' _).const_mul (-p)).exp.const_mul x).fun_div ((((hasDerivAt_id' _).const_mul (-p)).exp.const_mul x).fun_add (((hasDerivAt_id' _).const_mul (-q)).exp.const_mul y)) (by positivity)
  rw [hder.deriv]
  field_simp
  ring

/-- When the interstitial prefactor is x/b, the derivative of the interstitial fraction GI/(GI + WV) with respect to b equals the product of the two channels' fractions, GI·WV/(GI + WV)², times q − p − 1/b. -/
theorem interstitial_fraction_slope_with_prefactor_proportional_to_temperature (b p q x y GI WV : ℝ) (hb : 0 < b) (hp : 0 < p) (hq : 0 < q) (hx : 0 < x) (hy : 0 < y)
    (eGI : GI = x / b * exp ((-p) * b)) (eWV : WV = y * exp ((-q) * b)) :
    deriv (fun b ↦ x / b * exp ((-p) * b) / (x / b * exp ((-p) * b) + y * exp ((-q) * b))) b = GI * WV / (GI + WV) ^ 2 * (q - p - 1 / b) := by
  subst eWV eGI
  have hder : HasDerivAt (fun b ↦ x / b * exp ((-p) * b) / (x / b * exp ((-p) * b) + y * exp ((-q) * b))) _ b :=
    (((hasDerivAt_const _ x).fun_div (hasDerivAt_id' _) (by positivity)).fun_mul ((hasDerivAt_id' _).const_mul (-p)).exp).fun_div ((((hasDerivAt_const _ x).fun_div (hasDerivAt_id' _) (by positivity)).fun_mul ((hasDerivAt_id' _).const_mul (-p)).exp).fun_add (((hasDerivAt_id' _).const_mul (-q)).exp.const_mul y)) (by positivity)
  rw [hder.deriv]
  ring

end InterstitialFractionAndApparentActivationEnergy
